import Mathlib

/-!
# Kinetic energy and normal-form potential of a symmetric hydrogen bond

A proton of mass ms moves on a line between two identical nuclei of mass Ms. vX is the centre-of-mass velocity; vR and vz are the time derivatives of the heavy nuclei's distance R and of the proton's offset ζ from their midpoint. The small parameter ep and the constant κ are defined by Ms/2 = mₑ/ep⁴ and 2·Ms·ms/(2·Ms+ms) = κ·mₑ/ep³, with electron mass mₑ. With Bohr radius a_B and reference distance R₀, put W = (R−R₀)/a_B and Z = √κ·ζ/a_B. The lowest electronic energy surface, in hartrees relative to its value at ep=W=Z=0, is assumed to have leading terms c1·W² + (c2·ep−c3·W)·Z² + c4·Z⁴. The scaled coordinates w, z satisfy W = ep·w and Z = √ep·z. Vs is the normal-form potential c1·w² + (c2−c3·w)·z² + c4·z⁴. The theorems take all variables except Vs to be positive.
-/

open Real

namespace KineticEnergyAndNormalFormPotential

/-- The classical kinetic energy of the three nuclei, written with vX, vR and vz, has no cross terms. It is the sum of a centre-of-mass term with mass 2·Ms+ms, a heavy-nucleus stretching term with reduced mass Ms/2 and a proton-offset term with reduced mass 2·Ms·ms/(2·Ms+ms). -/
theorem kinetic_energy_separates_in_bond_coordinates (Ms ms vX vR vz : ℝ) (hMs : 0 < Ms) (hms : 0 < ms) (hvX : 0 < vX) (hvR : 0 < vR)
    (hvz : 0 < vz) :
    Ms / 2 * ((vX - ms * vz / (2 * Ms + ms) - vR / 2) ^ 2 + (vX - ms * vz / (2 * Ms + ms) + vR / 2) ^ 2) + ms / 2 * (vX + 2 * Ms * vz / (2 * Ms + ms)) ^ 2 = (2 * Ms + ms) * vX ^ 2 / 2 + Ms * vR ^ 2 / 4 + Ms * ms * vz ^ 2 / (2 * Ms + ms) := by
  field_simp
  ring

/-- Under the substitution W = ep·w, Z = √ep·z, the leading terms of the electronic surface equal ep² times the normal-form potential Vs. -/
theorem leading_surface_terms_scale_as_ep_squared (ep w z c1 c2 c3 c4 Vs : ℝ) (hep : 0 < ep) (hw : 0 < w) (hz : 0 < z) (hc1 : 0 < c1)
    (hc2 : 0 < c2) (hc3 : 0 < c3) (hc4 : 0 < c4)
    (eVs : Vs = c1 * w ^ 2 + (c2 - c3 * w) * z ^ 2 + c4 * z ^ 4) :
    c1 * (ep * w) ^ 2 + (c2 * ep - c3 * (ep * w)) * (√ep * z) ^ 2 + c4 * (√ep * z) ^ 4 = ep ^ 2 * Vs := by
  subst eVs
  grind

/-- Completing the square in w writes the normal-form potential as c1 times the squared displacement of w from the parabola w = c3·z²/(2·c1), plus c2·z², plus a quartic term in z with coefficient c4 − c3²/(4·c1). -/
theorem normal_form_potential_completed_square (w z c1 c2 c3 c4 Vs : ℝ) (hw : 0 < w) (hz : 0 < z) (hc1 : 0 < c1) (hc2 : 0 < c2)
    (hc3 : 0 < c3) (hc4 : 0 < c4)
    (eVs : Vs = c1 * w ^ 2 + (c2 - c3 * w) * z ^ 2 + c4 * z ^ 4) :
    Vs = c1 * (w - c3 * z ^ 2 / (2 * c1)) ^ 2 + c2 * z ^ 2 + (c4 - c3 ^ 2 / (4 * c1)) * z ^ 4 := by
  subst eVs
  field_simp
  ring

end KineticEnergyAndNormalFormPotential
